import Mathlib

/-!
# Exponential and inverse-power repulsion in an ionic crystal

A crystal AB consists of point ions at rest with opposite charges. Under hydrostatic pressure all distances scale with the nearest-neighbour distance r. The Coulomb energy per formula unit is −A/r, with a constant A > 0. The repulsion is described in one of two ways: as an energy λ·exp(−r/ρ) for each nearest-neighbour contact, with constants λ > 0 and ρ > 0, or as an energy b/rⁿ per formula unit, with b > 0 and n > 1.

In the theorems, x is the reduced distance r/ρ, and n is the exponent of the inverse-power repulsion. In the exponential model, the ratio of the repulsive force to the Coulomb attraction is proportional to x²·exp(−x). The two models are matched to the same equilibrium distance r₀ and the same bulk modulus at zero pressure, which means r₀/ρ = n + 1.
-/

open Real

namespace ExponentialAndInversePowerRepulsionIn

/-- The function x²·exp(−x), to which the ratio of repulsive force to Coulomb attraction is proportional, has the derivative x(2 − x)·exp(−x) with respect to the reduced distance x. -/
theorem deriv_repulsion_to_attraction_ratio (x : ℝ) (hx : 0 < x) :
    deriv (fun x ↦ x ^ 2 * exp (-x)) x = x * (2 - x) * exp (-x) := by
  have hder : HasDerivAt (fun x ↦ x ^ 2 * exp (-x)) _ x :=
    ((hasDerivAt_id' _).fun_pow 2).fun_mul (hasDerivAt_id' _).fun_neg.exp
  rw [hder.deriv]
  ring

/-- The zero-pressure value of dB/dP (B: bulk modulus, P: pressure) is (n + 7)/3 for the inverse-power repulsion and 1 + ((n + 1)² − 6)/(3(n − 1)) for the matched exponential one. The first minus the second equals (n + 1)/(3(n − 1)). -/
theorem bulk_modulus_pressure_derivative_difference (n : ℝ) (hn : 0 < n) (hne : 3 * (n - 1) ≠ 0) :
    (n + 7) / 3 - (1 + ((n + 1) ^ 2 - 6) / (3 * (n - 1))) = (n + 1) / (3 * (n - 1)) := by
  grind

end ExponentialAndInversePowerRepulsionIn
